import Mathlib

/-!
# Overflow reading of a lateral-overflow pixel: derivatives of the squared signal-to-noise ratio and of the absorbance

In a silicon pixel, excess photodiode charge overflows onto a node of capacitance C (floating diffusion plus added capacitor). The overflow reading samples this node once and subtracts a known reset level. Photoelectron counts are Poisson distributed, and only shot noise and the independent reset noise are considered.

The symbol m is the mean signal in electrons. The symbol rr has two meanings. In the first theorem it is the reset variance kTC/q² in electrons squared (k Boltzmann constant, T temperature, q elementary charge), so the reading has variance m + rr and squared signal-to-noise ratio m²/(m + rr). In the second theorem the pixel belongs to an absorption imager, and rr is the mean clear-field signal, without absorber, in electrons. The absorbance is then log(rr/m)/log 10, where log is the natural logarithm. Both derivatives are taken with respect to m at fixed rr.
-/

open Real

namespace OverflowReadingOfALateralOverflow

/-- For positive mean signal m and positive reset variance rr, the derivative of the squared signal-to-noise ratio m²/(m + rr) with respect to m is m(m + 2·rr)/(m + rr)². -/
theorem deriv_squared_snr_wrt_mean_signal (m rr : ℝ) (hm : 0 < m) (hrr : 0 < rr) :
    deriv (fun m ↦ m ^ 2 / (m + rr)) m = m * (m + 2 * rr) / (m + rr) ^ 2 := by
  have hder : HasDerivAt (fun m ↦ m ^ 2 / (m + rr)) _ m :=
    ((hasDerivAt_id' _).fun_pow 2).fun_div ((hasDerivAt_id' _).add_const rr) (by positivity)
  rw [hder.deriv]
  ring

/-- For positive mean signal m and positive clear-field signal rr, the derivative of the absorbance log₁₀(rr/m) with respect to m is −1/(m ln 10). -/
theorem deriv_absorbance_wrt_mean_signal (m rr : ℝ) (hm : 0 < m) (hrr : 0 < rr) (hne : log 10 ≠ 0) (hne1 : m * log 10 ≠ 0) :
    deriv (fun m ↦ log (rr / m) / log 10) m = (-1) / (m * log 10) := by
  have hder : HasDerivAt (fun m ↦ log (rr / m) / log 10) _ m :=
    (((hasDerivAt_const _ rr).fun_div (hasDerivAt_id' _) (by positivity)).log (by positivity)).div_const (log 10)
  rw [hder.deriv]
  field_simp
  ring

end OverflowReadingOfALateralOverflow
